import Mathlib

/-!
# Coherent two-phase equilibrium in a metal hydride: the Cahn–Larché model

Hydrogen-poor α and hydrogen-rich β share one coherent lattice at zero mean stress, with constant isotropic misfit and equal cubic elastic constants: K1 = C₁₁, Kq = C₁₂, K4 = C₄₄, Gq = (C₁₁−C₁₂)/2 ≤ C₄₄. Elastic strains are e1, e2, e3 (normal) and e4, e5, e6 (tensor shear); eta is the misfit times a Fourier amplitude (taken real) of the β indicator function.

The reduced compositions are −1+da in α, 1+db in β, and cq overall; zq is the β fraction. Per host atom, the stress-free free energies minus their common tangent are aq·da² and aq·db², and the least elastic energy is Aq·zq(1−zq). Minimising over da, db at fixed cq gives F = aq(cq+1−2zq)² + Aq·zq(1−zq). Further, lq = Aq/(4aq), mq = 2zq−1, Fm is F in terms of mq, and zeq = (1+cq/(1−lq))/2 is the equilibrium β fraction when |cq| < 1−lq.
-/

open Real

namespace CoherentTwoPhaseEquilibriumInA

/-- The elastic energy density of a cubic crystal equals the isotropic form ½C₁₂(tr e)² + Gq·Σᵢⱼeᵢⱼ² plus the shear term 2(C₄₄ − Gq)(e4² + e5² + e6²). -/
theorem cubic_energy_eq_isotropic_part_add_shear_term (Kq Gq e1 e2 e3 e4 e5 e6 K4 K1 : ℝ) (hKq : 0 < Kq) (hGq : 0 < Gq)
    (eK1 : K1 = Kq + 2 * Gq) :
    K1 * (e1 ^ 2 + e2 ^ 2 + e3 ^ 2) / 2 + Kq * (e1 * e2 + e2 * e3 + e3 * e1) + 2 * K4 * (e4 ^ 2 + e5 ^ 2 + e6 ^ 2) = Kq * (e1 + e2 + e3) ^ 2 / 2 + Gq * (e1 ^ 2 + e2 ^ 2 + e3 ^ 2 + 2 * (e4 ^ 2 + e5 ^ 2 + e6 ^ 2)) + 2 * (K4 - Gq) * (e4 ^ 2 + e5 ^ 2 + e6 ^ 2) := by
  subst eK1
  ring

/-- For a mode with both transverse strains −eta, longitudinal strain 2C₁₂·eta/C₁₁ and no shear, the isotropic part of the elastic energy density is Y·eta², where Y = (C₁₁ − C₁₂)(C₁₁ + 2C₁₂)/C₁₁. -/
theorem fourier_mode_energy_eq_biaxial_modulus_mul_eta_sq (Kq Gq eta K1 : ℝ) (hKq : 0 < Kq) (hGq : 0 < Gq) (eK1 : K1 = Kq + 2 * Gq) :
    Kq * (2 * Kq * eta / K1 - 2 * eta) ^ 2 / 2 + Gq * (2 * eta ^ 2 + (2 * Kq * eta / K1) ^ 2) = (K1 - Kq) * (K1 + 2 * Kq) / K1 * eta ^ 2 := by
  subst eK1
  field_simp
  ring

/-- In a stack of plates with in-plane elastic strains of magnitude zq in α and 1 − zq in β, in units of the misfit, the squared strain averaged with the phase fractions is zq(1 − zq). -/
theorem plate_stack_mean_square_strain (zq : ℝ) (hzq : 0 < zq) :
    (1 - zq) * zq ^ 2 + zq * (1 - zq) ^ 2 = zq * (1 - zq) := by
  ring

/-- The mean square of the composition shifts da and db, weighted by the phase fractions, equals the square of their weighted mean plus zq(1 − zq)(da − db)². -/
theorem mean_square_composition_shift_decomposition (da db zq : ℝ) (hzq : 0 < zq) :
    (1 - zq) * da ^ 2 + zq * db ^ 2 = ((1 - zq) * da + zq * db) ^ 2 + zq * (1 - zq) * (da - db) ^ 2 := by
  ring

/-- With β fraction (1 + mq)/2 and Aq = 4·aq·lq, the free energy F becomes Fm = aq(cq − mq)² + aq·lq(1 − mq²). -/
theorem free_energy_in_terms_of_phase_fraction_difference (aq cq mq lq Fm : ℝ) (haq : 0 < aq) (hlq : 0 < lq)
    (eFm : Fm = aq * (cq - mq) ^ 2 + aq * lq * (1 - mq ^ 2)) :
    aq * (cq + 1 - 2 * ((1 + mq) / 2)) ^ 2 + 4 * aq * lq * ((1 + mq) / 2) * (1 - (1 + mq) / 2) = Fm := by
  subst eFm
  ring

/-- For lq ≠ 1, the free energy Fm is the sum of aq·lq − aq·lq·cq²/(1 − lq), which does not depend on mq, and aq(1 − lq)(mq − cq/(1 − lq))². -/
theorem free_energy_completed_square (aq cq mq lq Fm : ℝ) (haq : 0 < aq) (hlq : 0 < lq) (hne : 1 - lq ≠ 0)
    (eFm : Fm = aq * (cq - mq) ^ 2 + aq * lq * (1 - mq ^ 2)) :
    Fm = aq * lq - aq * lq * cq ^ 2 / (1 - lq) + aq * (1 - lq) * (mq - cq / (1 - lq)) ^ 2 := by
  subst eFm
  field_simp
  ring

/-- For lq ≠ 1, the derivative of F with respect to the β fraction at fixed overall composition vanishes at zeq. -/
theorem free_energy_stationary_at_zeq (aq cq lq zeq : ℝ) (haq : 0 < aq) (hlq : 0 < lq) (hne : 1 - lq ≠ 0)
    (ezeq : zeq = (1 + cq / (1 - lq)) / 2) :
    deriv (fun zq ↦ aq * (cq + 1 - 2 * zq) ^ 2 + 4 * aq * lq * zq * (1 - zq)) zeq = 0 := by
  subst ezeq
  have hder : HasDerivAt (fun zq ↦ aq * (cq + 1 - 2 * zq) ^ 2 + 4 * aq * lq * zq * (1 - zq)) _ ((1 + cq / (1 - lq)) / 2) :=
    (((((hasDerivAt_id' _).const_mul 2).const_sub (cq + 1)).fun_pow 2).const_mul aq).fun_add (((hasDerivAt_id' _).const_mul (4 * aq * lq)).fun_mul ((hasDerivAt_id' _).const_sub 1))
  rw [hder.deriv]
  grind

/-- For lq ≠ 1, the common composition shift of the two phases at the β fraction zeq, cq + 1 − 2·zeq, equals lq(1 − 2·zeq). -/
theorem composition_shift_in_terms_of_beta_fraction (cq lq zeq : ℝ) (hlq : 0 < lq) (hne : 1 - lq ≠ 0) (ezeq : zeq = (1 + cq / (1 - lq)) / 2) :
    cq + 1 - 2 * zeq = lq * (1 - 2 * zeq) := by
  subst ezeq
  field_simp
  ring

/-- At pure α (zq = 0), the derivative of F with respect to the β fraction is the chemical term −4·aq(cq + 1) plus the elastic term Aq. -/
theorem free_energy_slope_at_pure_alpha (aq Aq cq : ℝ) (haq : 0 < aq) (hAq : 0 < Aq) :
    deriv (fun zq ↦ aq * (cq + 1 - 2 * zq) ^ 2 + Aq * zq * (1 - zq)) 0 = (-4) * aq * (cq + 1) + Aq := by
  have hder : HasDerivAt (fun zq ↦ aq * (cq + 1 - 2 * zq) ^ 2 + Aq * zq * (1 - zq)) _ 0 :=
    (((((hasDerivAt_id' _).const_mul 2).const_sub (cq + 1)).fun_pow 2).const_mul aq).fun_add (((hasDerivAt_id' _).const_mul Aq).fun_mul ((hasDerivAt_id' _).const_sub 1))
  rw [hder.deriv]
  ring

/-- For lq ≠ 1, the common composition shift of the two phases at the β fraction zeq equals −lq·cq/(1 − lq). -/
theorem composition_shift_in_terms_of_overall_composition (cq lq zeq : ℝ) (hlq : 0 < lq) (hne : 1 - lq ≠ 0) (ezeq : zeq = (1 + cq / (1 - lq)) / 2) :
    cq + 1 - 2 * zeq = (-lq) * cq / (1 - lq) := by
  subst ezeq
  field_simp
  ring

/-- For lq ≠ 1, the α composition −1 + lq(1 − 2·zeq) and the β composition 1 + lq(1 − 2·zeq), weighted by 1 − zeq and zeq, average to the overall composition cq. -/
theorem lever_rule_for_shifted_compositions (cq lq zeq : ℝ) (hlq : 0 < lq) (hne : 1 - lq ≠ 0) (ezeq : zeq = (1 + cq / (1 - lq)) / 2) :
    (1 - zeq) * ((-1) + lq * (1 - 2 * zeq)) + zeq * (1 + lq * (1 - 2 * zeq)) = cq := by
  subst ezeq
  field_simp
  ring

/-- For lq ≠ 1, the derivative of the stationary free energy aq·lq − aq·lq·cq²/(1 − lq) with respect to the overall composition cq is Aq(1 − 2·zeq)/2, where Aq = 4·aq·lq. -/
theorem stationary_free_energy_slope_in_composition (aq cq lq zeq : ℝ) (haq : 0 < aq) (hlq : 0 < lq) (hne : 1 - lq ≠ 0)
    (ezeq : zeq = (1 + cq / (1 - lq)) / 2) :
    deriv (fun cq ↦ aq * lq - aq * lq * cq ^ 2 / (1 - lq)) cq = 4 * aq * lq * (1 - 2 * zeq) / 2 := by
  subst ezeq
  have hder : HasDerivAt (fun cq ↦ aq * lq - aq * lq * cq ^ 2 / (1 - lq)) _ cq :=
    ((((hasDerivAt_id' _).fun_pow 2).const_mul (aq * lq)).div_const (1 - lq)).const_sub (aq * lq)
  rw [hder.deriv]
  ring

end CoherentTwoPhaseEquilibriumInA
